import Mathlib

/-!
# Mean and width of a two-energy ion beam

Ions strike a surface with an energy spread, which is modelled by just two energies. The beam is meant to have mean energy E₀ and standard deviation s > 0. The upper level lies at E₀ + s·r and the lower level at E₀ − s/r, where the dimensionless parameter r > 0 sets the asymmetry. On the scaled energy x = (E − E₀)/s, with E the energy of an ion, the levels are at x = r and x = −1/r. The symbol w2 is the weight of the upper level, that is, the fraction of ions in it, and is set to 1/(1 + r²). The lower level has the weight 1 − w2.
-/

open Real

namespace MeanAndWidthOfATwo

/-- The mean of the scaled ion energy x over the two levels is zero. -/
theorem two_level_scaled_energy_mean_eq_zero (r w2 : ℝ) (hr : 0 < r) (ew2 : w2 = 1 / (1 + r ^ 2)) :
    w2 * r - (1 - w2) / r = 0 := by
  subst ew2
  field_simp
  ring

/-- The mean square of the scaled ion energy x over the two levels is one. -/
theorem two_level_scaled_energy_mean_square_eq_one (r w2 : ℝ) (hr : 0 < r) (ew2 : w2 = 1 / (1 + r ^ 2)) :
    w2 * r ^ 2 + (1 - w2) / r ^ 2 = 1 := by
  subst ew2
  field_simp
  ring

end MeanAndWidthOfATwo
